import Mathlib

/-!
# Timing error of the kicked rotor near the Talbot time

Noninteracting atoms at rest receive n instantaneous standing-wave kicks of dimensionless strength x (both positive reals in the theorems). The scaled period is 4π + ε, with ε the detuning from Talbot resonance. The energy E, half the mean squared momentum in units of two photon recoils, equals x²n²/4 at resonance.

For small ε at fixed K = εx, the scaled momentum I follows the classical map Iⱼ₊₁ = Iⱼ + K sin θⱼ, θⱼ₊₁ = θⱼ + Iⱼ₊₁, with I₀ = 0 and uniform θ₀. Expansion gives ⟨Iₙ²⟩/K² ≈ n²/2 + (K²/8)[(ΣAⱼ)² + 2nΣCⱼ − 3nΣAⱼ²], where Aⱼ = binom(j+1, 2) and Cⱼ = binom(j+2, 4). The sums over 0 ≤ j < n are taken as given: ΣAⱼ = n(n²−1)/6, ΣCⱼ = n(n²−1)(n²−4)/120, ΣAⱼ² = n(n²−1)(3n²−2)/60.

For small |K|, the map approximates a pendulum, giving the ceiling E ≤ 2x/|ε|.
-/

open Real

namespace TimingErrorOfTheKickedRotor

/-- With the closed forms of the sums inserted, the K² coefficient [(ΣAⱼ)² + 2nΣCⱼ − 3nΣAⱼ²]/8, divided by the resonant term n²/2, equals −(n²−1)(19n²−1)/720. -/
theorem relative_second_order_energy_coefficient (n : ℝ) (hn : 0 < n) :
    ((n * (n ^ 2 - 1) / 6) ^ 2 + 2 * n * n * (n ^ 2 - 1) * (n ^ 2 - 4) / 120 - 3 * n * n * (n ^ 2 - 1) * (3 * n ^ 2 - 2) / 60) / 8 / (n ^ 2 / 2) = (-(n ^ 2 - 1)) * (19 * n ^ 2 - 1) / 720 := by
  field_simp
  ring

/-- At the detuning |ε| = 8/(xn²), the pendulum ceiling 2x/|ε| equals the resonant energy x²n²/4. -/
theorem pendulum_ceiling_meets_resonant_energy (x n : ℝ) (hx : 0 < x) (hn : 0 < n) :
    2 * x / (8 / (x * n ^ 2)) = x ^ 2 * n ^ 2 / 4 := by
  field_simp
  ring

end TimingErrorOfTheKickedRotor
